import Mathlib

/-!
# Hole trapping in an oxide on SiC, with and without the hole-to-electron flux ratio

An oxide on SiC contains a sheet of Ns identical, independent traps per unit area. Empty traps capture holes with cross-section hs; filled traps are emptied by electrons with recombination cross-section rs. Nothing else changes the charge. The cross-sections and the hole-to-electron flux ratio ys are constant. ph is the electron flux, fl the electron fluence (electrons arrived per unit area).

The trapped-hole density p obeys dp/dfl = ys·hs·(Ns−p) − rs·p. With ks = ys·hs+rs, the fluence constant is 1/ks and the plateau pis = Ns·ys·hs/ks. ps is the density starting from p0s, pes that starting from empty traps.

A wrong calculation omits ys from the capture term, giving the density pws, with plateau Ns·hs/(hs+rs) and fluence constant 1/(hs+rs). Rps is the wrong plateau over the correct one; RFs is the correct fluence constant over the wrong one.
-/

open Real

namespace HoleTrappingInAnOxideOn

/-- The wrong density pws satisfies the faulty rate equation dp/dfl = hs·(Ns − p) − rs·p, whose capture term lacks the flux ratio. -/
theorem wrong_density_solves_equation_without_flux_ratio (fl Ns hs rs pws : ℝ) (hfl : 0 < fl) (hNs : 0 < Ns) (hhs : 0 < hs) (hrs : 0 < rs)
    (epws : pws = Ns * hs / (hs + rs) * (1 - exp ((-(hs + rs)) * fl))) :
    deriv (fun fl ↦ Ns * hs / (hs + rs) * (1 - exp ((-(hs + rs)) * fl))) fl = hs * (Ns - pws) - rs * pws := by
  subst epws
  have hder : HasDerivAt (fun fl ↦ Ns * hs / (hs + rs) * (1 - exp ((-(hs + rs)) * fl))) _ fl :=
    (((hasDerivAt_id' _).const_mul (-(hs + rs))).exp.const_sub 1).const_mul (Ns * hs / (hs + rs))
  rw [hder.deriv]
  field_simp
  ring

/-- The wrong density vanishes at zero fluence. -/
theorem wrong_density_starts_at_zero (Ns hs rs : ℝ) (hNs : 0 < Ns) (hhs : 0 < hs) (hrs : 0 < rs) :
    Ns * hs / (hs + rs) * (1 - exp ((-(hs + rs)) * 0)) = 0 := by
  norm_num

/-- The wrong density divided by the number of holes supplied per unit area, ys·fl, equals (Ns·hs/ys)·(1 − exp(−u))/u, where u = (hs + rs)·fl. -/
theorem wrong_density_over_hole_supply (fl Ns hs rs ys pws : ℝ) (hfl : 0 < fl) (hNs : 0 < Ns) (hhs : 0 < hs) (hrs : 0 < rs)
    (hys : 0 < ys) (epws : pws = Ns * hs / (hs + rs) * (1 - exp ((-(hs + rs)) * fl))) :
    pws / (ys * fl) = Ns * hs / ys * (1 - exp ((-(hs + rs)) * fl)) / ((hs + rs) * fl) := by
  subst epws
  field_simp

/-- The density ps = pis + (p0s − pis)·exp(−ks·fl) satisfies the correct rate equation dp/dfl = ys·hs·(Ns − p) − rs·p. -/
theorem correct_density_solves_rate_equation (fl Ns hs rs ys p0s ks pis ps : ℝ) (hfl : 0 < fl) (hNs : 0 < Ns) (hhs : 0 < hs)
    (hrs : 0 < rs) (hys : 0 < ys) (hp0s : 0 < p0s) (eks : ks = ys * hs + rs)
    (epis : pis = Ns * ys * hs / ks) (eps : ps = pis + (p0s - pis) * exp ((-ks) * fl)) :
    deriv (fun fl ↦ Ns * ys * hs / (ys * hs + rs) + (p0s - Ns * ys * hs / (ys * hs + rs)) * exp ((-(ys * hs + rs)) * fl)) fl = ys * hs * (Ns - ps) - rs * ps := by
  subst eps epis eks
  have hder : HasDerivAt (fun fl ↦ Ns * ys * hs / (ys * hs + rs) + (p0s - Ns * ys * hs / (ys * hs + rs)) * exp ((-(ys * hs + rs)) * fl)) _ fl :=
    (((hasDerivAt_id' _).const_mul (-(ys * hs + rs))).exp.const_mul (p0s - Ns * ys * hs / (ys * hs + rs))).const_add (Ns * ys * hs / (ys * hs + rs))
  rw [hder.deriv]
  field_simp
  ring

/-- At zero fluence the correct density equals p0s. -/
theorem correct_density_starts_at_initial_value (Ns hs rs ys p0s : ℝ) (hNs : 0 < Ns) (hhs : 0 < hs) (hrs : 0 < rs) (hys : 0 < ys)
    (hp0s : 0 < p0s) :
    Ns * ys * hs / (ys * hs + rs) + (p0s - Ns * ys * hs / (ys * hs + rs)) * exp ((-(ys * hs + rs)) * 0) = p0s := by
  norm_num

/-- With the mean waits t₀ = 1/(ys·hs·ph) for hole capture and t₁ = 1/(rs·ph) for recombination, the fraction t₁/(t₀ + t₁) equals the filled fraction of traps at the plateau, pis/Ns. -/
theorem filled_time_fraction_eq_plateau_occupancy (Ns hs rs ys ph ks pis : ℝ) (hNs : 0 < Ns) (hhs : 0 < hs) (hrs : 0 < rs) (hys : 0 < ys)
    (hph : 0 < ph) (eks : ks = ys * hs + rs) (epis : pis = Ns * ys * hs / ks) :
    1 / (rs * ph) / (1 / (ys * hs * ph) + 1 / (rs * ph)) = pis / Ns := by
  subst epis eks
  field_simp
  ring

/-- At flux ratio zero, when only electrons arrive, the correct density reduces to the decay p0s·exp(−rs·fl). -/
theorem exponential_discharge_without_holes (fl Ns hs rs p0s : ℝ) (hfl : 0 < fl) (hNs : 0 < Ns) (hhs : 0 < hs) (hrs : 0 < rs)
    (hp0s : 0 < p0s) (hne : 0 * hs + rs ≠ 0) :
    Ns * 0 * hs / (0 * hs + rs) + (p0s - Ns * 0 * hs / (0 * hs + rs)) * exp ((-(0 * hs + rs)) * fl) = p0s * exp ((-rs) * fl) := by
  ring

/-- At flux ratio 1, one hole per electron, the correct density for initially empty traps equals the wrong density pws. -/
theorem wrong_density_eq_correct_at_unit_flux_ratio (fl Ns hs rs pws : ℝ) (hfl : 0 < fl) (hNs : 0 < Ns) (hhs : 0 < hs) (hrs : 0 < rs)
    (epws : pws = Ns * hs / (hs + rs) * (1 - exp ((-(hs + rs)) * fl))) :
    Ns * 1 * hs / (1 * hs + rs) * (1 - exp ((-(1 * hs + rs)) * fl)) = pws := by
  subst epws
  ring

/-- The ratio of the wrong plateau to the correct one is (ys·hs + rs)/(ys·(hs + rs)). -/
theorem plateau_error_factor (Ns hs rs ys ks pis Rps : ℝ) (hNs : 0 < Ns) (hhs : 0 < hs) (hrs : 0 < rs) (hys : 0 < ys)
    (eks : ks = ys * hs + rs) (epis : pis = Ns * ys * hs / ks)
    (eRps : Rps = Ns * hs / (hs + rs) / pis) :
    Rps = (ys * hs + rs) / (ys * (hs + rs)) := by
  subst eRps epis eks
  field_simp

/-- The product of the error factors of the plateau and of the fluence constant is 1/ys, independent of both cross-sections. -/
theorem error_factors_multiply_to_inverse_flux_ratio (Ns hs rs ys ks RFs pis Rps : ℝ) (hNs : 0 < Ns) (hhs : 0 < hs) (hrs : 0 < rs)
    (hys : 0 < ys) (eks : ks = ys * hs + rs) (eRFs : RFs = (hs + rs) / ks)
    (epis : pis = Ns * ys * hs / ks) (eRps : Rps = Ns * hs / (hs + rs) / pis) :
    Rps * RFs = 1 / ys := by
  subst eRps epis eRFs eks
  field_simp

/-- The relative error of the wrong plateau, Rps − 1, equals (1 − ys)·rs/(ys·(hs + rs)). -/
theorem relative_error_of_wrong_plateau (Ns hs rs ys ks pis Rps : ℝ) (hNs : 0 < Ns) (hhs : 0 < hs) (hrs : 0 < rs) (hys : 0 < ys)
    (eks : ks = ys * hs + rs) (epis : pis = Ns * ys * hs / ks)
    (eRps : Rps = Ns * hs / (hs + rs) / pis) :
    Rps - 1 = (1 - ys) * rs / (ys * (hs + rs)) := by
  subst eRps epis eks
  field_simp
  ring

/-- Replacing the hole cross-section hs by ys·hs in the wrong formula gives the correct density pes for initially empty traps at every positive fluence. -/
theorem wrong_formula_with_rescaled_cross_section_eq_correct (fl Ns hs rs ys ks pis pes : ℝ) (hfl : 0 < fl) (hNs : 0 < Ns) (hhs : 0 < hs)
    (hrs : 0 < rs) (hys : 0 < ys) (eks : ks = ys * hs + rs) (epis : pis = Ns * ys * hs / ks)
    (epes : pes = pis * (1 - exp ((-ks) * fl))) :
    Ns * (ys * hs) / (ys * hs + rs) * (1 - exp ((-(ys * hs + rs)) * fl)) = pes := by
  subst epes epis eks
  ring

end HoleTrappingInAnOxideOn
